import Mathlib

/-!
# Asakura–Oosawa depletion potential and force for two spheres and for a sphere at a wall

Hard spheres of diameter sig sit in an ideal gas of depletants with diameter d = q·sig, reservoir number density n, packing fraction eta = πd³n/6 and pressure p = nkT. Depletant centres cannot come within a = (sig+d)/2 of a sphere's centre (its exclusion sphere) or within d/2 of a flat wall. The surface gap, sphere–sphere or sphere–wall, is h = t·d. For t < 1 the excluded regions overlap. The potential is −p times the overlap volume; the attraction is p times the area of the disc bounded by their intersection circle. For two spheres at centre distance r = sig+h, x = r/(2a), and the overlap is a lens of volume (4π/3)a³(1−x)²(2+x)/2. At a wall it is a cap of volume (π/6)(d−h)²(3·sig+d+2h). Finally, v1, v2, v3 are the components, along one axis, of the vectors from a point to three sphere centres.
-/

open Real

namespace AsakuraOosawaDepletionPotentialAndForce

/-- The lens volume as a fraction of the exclusion sphere's volume, (1−x)²(2+x)/2, equals 1 − 3x/2 + x³/2. -/
theorem lens_volume_fraction_expanded (x : ℝ) (hx : 0 < x) :
    (1 - x) ^ 2 * (2 + x) / 2 = 1 - 3 * x / 2 + x ^ 3 / 2 := by
  ring

/-- The reservoir density 6·eta/(πd³) times the volume (4π/3)a³ of an exclusion sphere equals eta·(1+q)³/q³. -/
theorem density_times_exclusion_volume (sig q eta : ℝ) (hsig : 0 < sig) (hq : 0 < q) (heta : 0 < eta) :
    6 * eta / (π * (q * sig) ^ 3) * 4 * π / 3 * (sig * (1 + q) / 2) ^ 3 = eta * (1 + q) ^ 3 / q ^ 3 := by
  field_simp
  ring

/-- With x = (1+qt)/(1+q), the expression (1+q)³/q³ · (1 − 3x/2 + x³/2) for the pair potential in units of −eta·kT equals (1−t)²(1 + 3/(2q) + t/2). -/
theorem pair_potential_in_reduced_gap (q t : ℝ) (hq : 0 < q) (ht : 0 < t) :
    (1 + q) ^ 3 / q ^ 3 * (1 - 3 * ((1 + q * t) / (1 + q)) / 2 + ((1 + q * t) / (1 + q)) ^ 3 / 2) = (1 - t) ^ 2 * (1 + 3 / (2 * q) + t / 2) := by
  field_simp
  ring

/-- At contact, where x = 1/(1+q), the pair potential in units of −eta·kT equals 1 + 3/(2q). -/
theorem pair_potential_at_contact (q : ℝ) (hq : 0 < q) :
    (1 + q) ^ 3 / q ^ 3 * (1 - 3 * (1 / (1 + q)) / 2 + (1 / (1 + q)) ^ 3 / 2) = 1 + 3 / (2 * q) := by
  field_simp
  ring

/-- With sig = d/q and h = t·d, the expression for the cap volume divided by the depletant volume πd³/6 equals (1−t)²(1 + 3/q + 2t). For t < 1 this is the sphere–wall potential in units of −eta·kT. -/
theorem wall_potential_in_reduced_gap (q d t : ℝ) (hq : 0 < q) (hd : 0 < d) (ht : 0 < t) :
    6 / (π * d ^ 3) * π / 6 * (d - t * d) ^ 2 * (3 * d / q + d + 2 * t * d) = (1 - t) ^ 2 * (1 + 3 / q + 2 * t) := by
  field_simp
  ring

/-- The ratio of the expressions for the wall and pair potentials at the same gap, with their common factor (1−t)² cancelled, equals 2 − 2q(1−t)/(3 + 2q + qt). -/
theorem wall_to_pair_potential_ratio (q t : ℝ) (hq : 0 < q) (ht : 0 < t) :
    (1 + 3 / q + 2 * t) / (1 + 3 / (2 * q) + t / 2) = 2 - 2 * q * (1 - t) / (3 + 2 * q + q * t) := by
  field_simp
  ring

/-- The factor a² − r²/4, which for t < 1 is the attraction between two spheres divided by πp, equals (d−h)(2·sig + d + h)/4. -/
theorem pair_force_factor_in_gap (sig d t : ℝ) (hsig : 0 < sig) (hd : 0 < d) (ht : 0 < t) :
    ((sig + d) / 2) ^ 2 - (sig + t * d) ^ 2 / 4 = (d - t * d) * (2 * sig + d + t * d) / 4 := by
  ring

/-- Let b = (sig−d)/2 + h be the signed distance of the sphere's centre from the boundary of the wall's excluded layer. The factor a² − b², which for t < 1 is the attraction to the wall divided by πp, equals (d−h)(sig+h). -/
theorem wall_force_factor_in_gap (sig d t : ℝ) (hsig : 0 < sig) (hd : 0 < d) (ht : 0 < t) :
    ((sig + d) / 2) ^ 2 - ((sig - d) / 2 + t * d) ^ 2 = (d - t * d) * (sig + t * d) := by
  ring

/-- Along one axis, the squared pairwise separations of three sphere centres add up to three times the sum of the squares of v1, v2, v3 minus the square of their sum. -/
theorem sum_of_squared_centre_separations_along_axis (v1 v2 v3 : ℝ) :
    (v1 - v2) ^ 2 + (v1 - v3) ^ 2 + (v2 - v3) ^ 2 = 3 * (v1 ^ 2 + v2 ^ 2 + v3 ^ 2) - (v1 + v2 + v3) ^ 2 := by
  ring

end AsakuraOosawaDepletionPotentialAndForce
